import Mathlib

/-!
# Temperature compensation of a resonator driven in two modes

A resonator oscillates in two modes with nominal frequencies N1, N2 > 0 and ratio rr = N2/N1. Their fractional frequency shifts are taken to be linear in the departure t of the temperature from a reference value: y₁ = p1·t + z + u and y₂ = p2·t + z + v. The measured frequencies are f₁ = N1(1 + y₁) and f₂ = N2(1 + y₂). Here p1 and p2 are the constant, nonzero, unequal temperature coefficients of the fractional shifts, z is a common shift unrelated to temperature, and u, v are the modes' noises, assumed independent with zero mean.

Two outputs are compared: the raw combination g = (p1·f₂ − p2·f₁)/(p1 − p2) and the normalised combination Y = (p1·y₂ − p2·y₁)/(p1 − p2). An output's noise penalty is its standard deviation at fixed temperature divided by that of u.
-/

open Real

namespace TemperatureCompensationOfAResonatorDriven

/-- With the common shift and the noises set to zero, the raw combination g has the temperature derivative p1·p2·(N2 − N1)/(p1 − p2). -/
theorem raw_combination_temperature_derivative (p1 p2 t N1 N2 : ℝ) (hN1 : 0 < N1) (hN2 : 0 < N2) (hne : p1 - p2 ≠ 0) :
    deriv (fun t ↦ (p1 * N2 * (1 + p2 * t) - p2 * N1 * (1 + p1 * t)) / (p1 - p2)) t = p1 * p2 * (N2 - N1) / (p1 - p2) := by
  have hder : HasDerivAt (fun t ↦ (p1 * N2 * (1 + p2 * t) - p2 * N1 * (1 + p1 * t)) / (p1 - p2)) _ t :=
    (((((hasDerivAt_id' _).const_mul p2).const_add 1).const_mul (p1 * N2)).fun_sub ((((hasDerivAt_id' _).const_mul p1).const_add 1).const_mul (p2 * N1))).div_const (p1 - p2)
  rw [hder.deriv]
  ring

/-- The fractional shift of g from its nonzero nominal value is the sum of a drift κ·t with κ = p1·p2·(rr − 1)/(p1·rr − p2), the common shift z, and the noise term (p1·rr·v − p2·u)/(p1·rr − p2). -/
theorem raw_combination_fractional_shift (p1 p2 t z u v N1 rr : ℝ) (hN1 : 0 < N1) (hrr : 0 < rr)
    (hne : p1 * rr * N1 - p2 * N1 ≠ 0) (hne1 : p1 * rr - p2 ≠ 0) :
    (p1 * rr * N1 * (1 + p2 * t + z + v) - p2 * N1 * (1 + p1 * t + z + u)) / (p1 * rr * N1 - p2 * N1) - 1 = p1 * p2 * (rr - 1) / (p1 * rr - p2) * t + z + (p1 * rr * v - p2 * u) / (p1 * rr - p2) := by
  field_simp
  ring

/-- The normalised combination Y equals the common shift z plus the noise term (p1·v − p2·u)/(p1 − p2), with no term in the temperature departure t. -/
theorem normalised_combination_cancels_temperature (p1 p2 t z u v : ℝ) (hne : p1 - p2 ≠ 0) :
    (p1 * (p2 * t + z + v) - p2 * (p1 * t + z + u)) / (p1 - p2) = z + (p1 * v - p2 * u) / (p1 - p2) := by
  field_simp
  ring

/-- For readings f₁ = N1(1 + u) and f₂ = N2(1 + v), weight each frequency by the other mode's temperature slope in hertz and form p1·N1·f₂ − p2·N2·f₁. Its fractional shift from the nominal value N1·N2·(p1 − p2) is (p1·v − p2·u)/(p1 − p2), the normalised combination of u and v. -/
theorem hertz_slope_weights_give_normalised_combination (p1 p2 u v N1 N2 : ℝ) (hN1 : 0 < N1) (hN2 : 0 < N2) (hne : N1 * N2 * (p1 - p2) ≠ 0)
    (hne1 : p1 - p2 ≠ 0) :
    (p1 * N1 * N2 * (1 + v) - p2 * N2 * N1 * (1 + u)) / (N1 * N2 * (p1 - p2)) - 1 = (p1 * v - p2 * u) / (p1 - p2) := by
  field_simp
  ring

/-- The expression (p1² + p2²)/(p1 − p2)², which is the squared noise penalty of Y for noises of equal standard deviation, equals 1 + 2·p1·p2/(p1 − p2)². -/
theorem squared_noise_penalty_identity_for_equal_noises (p1 p2 : ℝ) (hne : (p1 - p2) ^ 2 ≠ 0) :
    (p1 ^ 2 + p2 ^ 2) / (p1 - p2) ^ 2 = 1 + 2 * p1 * p2 / (p1 - p2) ^ 2 := by
  grind

/-- The temperature estimate (y₁ − y₂)/(p1 − p2) equals the temperature departure t plus the error (u − v)/(p1 − p2), whatever the common shift z. -/
theorem two_mode_thermometer_reads_temperature_plus_noise (p1 p2 t z u v : ℝ) (hne : p1 - p2 ≠ 0) :
    (p1 * t + z + u - (p2 * t + z + v)) / (p1 - p2) = t + (u - v) / (p1 - p2) := by
  field_simp
  ring

/-- The noise u of mode 1, minus p1 times the temperature estimate's error (u − v)/(p1 − p2), equals the noise term of Y. -/
theorem compensated_noise_from_thermometer_error (p1 p2 u v : ℝ) (hne : p1 - p2 ≠ 0) :
    u - p1 * (u - v) / (p1 - p2) = (p1 * v - p2 * u) / (p1 - p2) := by
  field_simp
  ring

/-- The temperature coefficient κ = p1·p2·(rr − 1)/(p1·rr − p2) of the fractional shift of g equals p2·(1 − v₁/w₁). Here v₁ = −p2/(p1·rr − p2) is the weight of y₁ in that shift, and w₁ = −p2/(p1 − p2) is its weight in Y. -/
theorem raw_drift_coefficient_from_weight_ratio (p1 p2 rr : ℝ) (hrr : 0 < rr) (hne : (-p2) / (p1 - p2) ≠ 0) (hne1 : p1 * rr - p2 ≠ 0)
    (hne2 : p1 - p2 ≠ 0) :
    p2 * (1 - (-p2) / (p1 * rr - p2) / ((-p2) / (p1 - p2))) = p1 * p2 * (rr - 1) / (p1 * rr - p2) := by
  grind

end TemperatureCompensationOfAResonatorDriven
